import Mathlib

/-!
# Driving force for disilicide formation on a SiGe alloy

A monosilicide takes silicon from a Si₁₋ₓGeₓ alloy, MSi + Si → MSi₂, at fixed temperature and pressure. The silicides are stoichiometric and germanium-free; the alloy is uniform, unstrained and, unless stated otherwise, ideal.

xi counts moles of MSi₂ formed; nS and nG are the alloy's moles of Si and Ge (initial amounts where xi appears). x is the germanium fraction, xx its value at extent xi. th is RT; g is −ΔG₀ > 0, where ΔG₀ is the reaction Gibbs energy with pure silicon. Gmix and f are the total and molar Gibbs energies of mixing, divided by RT. The driving force (Gibbs energy released per mole of reaction) is g + th·ln(1−x). z is Ω in an optional molar excess Gibbs energy Ω·x(1−x). For a spherical MSi₂ nucleus, sig is the interface energy per area, v the molar volume, Dd the driving force.
-/

open Real

namespace DrivingForceForDisilicideFormationOn

/-- When silicon leaves the alloy at a fixed amount of germanium, the derivative of the germanium fraction with respect to the extent of reaction equals that fraction divided by the remaining amount of alloy, nS + nG − xi. -/
theorem germanium_fraction_derivative_with_extent (xi nS nG xx : ℝ) (hxi : 0 < xi) (hnS : 0 < nS) (hnG : 0 < nG) (hne : nS + nG - xi ≠ 0)
    (exx : xx = nG / (nS + nG - xi)) :
    deriv (fun xi ↦ nG / (nS + nG - xi)) xi = xx / (nS + nG - xi) := by
  subst exx
  have hder : HasDerivAt (fun xi ↦ nG / (nS + nG - xi)) _ xi :=
    (hasDerivAt_const _ nG).fun_div ((hasDerivAt_id' _).const_sub (nS + nG)) hne
  rw [hder.deriv]
  field_simp
  ring

/-- The derivative of the ideal Gibbs energy of mixing, in units of RT, with respect to the amount of silicon at fixed germanium is ln(1 − x), where x = nG/(nS + nG). -/
theorem mixing_energy_derivative_in_silicon_amount (nS nG : ℝ) (hnS : 0 < nS) (hnG : 0 < nG) :
    deriv (fun nS ↦ nS * log (nS / (nS + nG)) + nG * log (nG / (nS + nG))) nS = log (1 - nG / (nS + nG)) := by
  have hder : HasDerivAt (fun nS ↦ nS * log (nS / (nS + nG)) + nG * log (nG / (nS + nG))) _ nS :=
    ((hasDerivAt_id' _).fun_mul (((hasDerivAt_id' _).fun_div ((hasDerivAt_id' _).add_const nG) (by positivity)).log (by positivity))).fun_add ((((hasDerivAt_const _ nG).fun_div ((hasDerivAt_id' _).add_const nG) (by positivity)).log (by positivity)).const_mul nG)
  rw [hder.deriv]
  field_simp
  ring

/-- The derivative of the ideal Gibbs energy of mixing, in units of RT, with respect to the amount of germanium at fixed silicon is ln x, where x = nG/(nS + nG). -/
theorem mixing_energy_derivative_in_germanium_amount (nS nG : ℝ) (hnS : 0 < nS) (hnG : 0 < nG) :
    deriv (fun nG ↦ nS * log (nS / (nS + nG)) + nG * log (nG / (nS + nG))) nG = log (nG / (nS + nG)) := by
  have hder : HasDerivAt (fun nG ↦ nS * log (nS / (nS + nG)) + nG * log (nG / (nS + nG))) _ nG :=
    ((((hasDerivAt_const _ nS).fun_div ((hasDerivAt_id' _).const_add nS) (by positivity)).log (by positivity)).const_mul nS).fun_add ((hasDerivAt_id' _).fun_mul (((hasDerivAt_id' _).fun_div ((hasDerivAt_id' _).const_add nS) (by positivity)).log (by positivity)))
  rw [hder.deriv]
  field_simp
  ring

/-- The derivatives of the ideal Gibbs energy of mixing with respect to the amounts of silicon and germanium, each multiplied by its amount, add up to the Gibbs energy of mixing, all in units of RT. -/
theorem euler_relation_for_mixing_energy (nS nG Gmix : ℝ) (hnS : 0 < nS) (hnG : 0 < nG)
    (eGmix : Gmix = nS * log (nS / (nS + nG)) + nG * log (nG / (nS + nG))) :
    nS * deriv (fun nS ↦ nS * log (nS / (nS + nG)) + nG * log (nG / (nS + nG))) nS + nG * deriv (fun nG ↦ nS * log (nS / (nS + nG)) + nG * log (nG / (nS + nG))) nG = Gmix := by
  subst eGmix
  have hder1 : HasDerivAt (fun nS ↦ nS * log (nS / (nS + nG)) + nG * log (nG / (nS + nG))) _ nS :=
    ((hasDerivAt_id' _).fun_mul (((hasDerivAt_id' _).fun_div ((hasDerivAt_id' _).add_const nG) (by positivity)).log (by positivity))).fun_add ((((hasDerivAt_const _ nG).fun_div ((hasDerivAt_id' _).add_const nG) (by positivity)).log (by positivity)).const_mul nG)
  have hder2 : HasDerivAt (fun nG ↦ nS * log (nS / (nS + nG)) + nG * log (nG / (nS + nG))) _ nG :=
    ((((hasDerivAt_const _ nS).fun_div ((hasDerivAt_id' _).const_add nS) (by positivity)).log (by positivity)).const_mul nS).fun_add ((hasDerivAt_id' _).fun_mul (((hasDerivAt_id' _).fun_div ((hasDerivAt_id' _).const_add nS) (by positivity)).log (by positivity)))
  rw [hder1.deriv, hder2.deriv]
  ring

/-- The Gibbs energy in units of RT for separating the alloy that holds one mole of silicon into the pure elements, −f/(1 − x), equals −ln(1 − x) − (x/(1 − x))·ln x. -/
theorem unmixing_energy_per_mole_of_silicon (x f : ℝ) (hx : 0 < x) (hne : 1 - x ≠ 0) (ef : f = x * log x + (1 - x) * log (1 - x)) :
    (-f) / (1 - x) = (-log (1 - x)) - x / (1 - x) * log x := by
  subst ef
  field_simp
  ring

/-- The Gibbs energy changes for separating the alloy that holds one mole of silicon, reacting that silicon with MSi, and dissolving the freed germanium in the remaining alloy add up to −(g + th·ln(1 − x)), the negative of the driving force. -/
theorem three_stages_sum_to_minus_driving_force (x g th f : ℝ) (hx : 0 < x) (hg : 0 < g) (hth : 0 < th) (hne : 1 - x ≠ 0)
    (ef : f = x * log x + (1 - x) * log (1 - x)) :
    (-th) * f / (1 - x) - g + th * x / (1 - x) * log x = -(g + th * log (1 - x)) := by
  subst ef
  field_simp
  ring

/-- At the critical radius 2·sig·v/Dd, the volume and interface terms of the Gibbs energy of a spherical disilicide nucleus add up to 16π·sig³·v²/(3·Dd²). -/
theorem nucleus_energy_at_critical_radius (sig v Dd : ℝ) (hsig : 0 < sig) (hv : 0 < v) (hDd : 0 < Dd) :
    (-4) * π * (2 * sig * v / Dd) ^ 3 * Dd / (3 * v) + 4 * π * (2 * sig * v / Dd) ^ 2 * sig = 16 * π * sig ^ 3 * v ^ 2 / (3 * Dd ^ 2) := by
  field_simp
  ring

/-- The amount of alloy times xx·(1 − xx), which is the excess Gibbs energy divided by Ω, has the derivative −xx² with respect to the extent of reaction. -/
theorem excess_term_derivative_with_extent (xi nS nG xx : ℝ) (hxi : 0 < xi) (hnS : 0 < nS) (hnG : 0 < nG) (hne : nS + nG - xi ≠ 0)
    (exx : xx = nG / (nS + nG - xi)) :
    deriv (fun xi ↦ (nS + nG - xi) * (nG / (nS + nG - xi)) * (1 - nG / (nS + nG - xi))) xi = -xx ^ 2 := by
  subst exx
  have hder : HasDerivAt (fun xi ↦ (nS + nG - xi) * (nG / (nS + nG - xi)) * (1 - nG / (nS + nG - xi))) _ xi :=
    (((hasDerivAt_id' _).const_sub (nS + nG)).fun_mul ((hasDerivAt_const _ nG).fun_div ((hasDerivAt_id' _).const_sub (nS + nG)) hne)).fun_mul (((hasDerivAt_const _ nG).fun_div ((hasDerivAt_id' _).const_sub (nS + nG)) hne).const_sub 1)
  rw [hder.deriv]
  field_simp
  ring

/-- The driving force with the excess term, g + th·ln(1 − x) + z·x², has the slope −th/(1 − x) + 2·z·x with respect to the germanium fraction. -/
theorem driving_force_slope_with_excess_term (x g th z : ℝ) (hx : 0 < x) (hg : 0 < g) (hth : 0 < th) (hz : 0 < z) (hne : 1 - x ≠ 0) :
    deriv (fun x ↦ g + th * log (1 - x) + z * x ^ 2) x = (-th) / (1 - x) + 2 * z * x := by
  have hder : HasDerivAt (fun x ↦ g + th * log (1 - x) + z * x ^ 2) _ x :=
    (((((hasDerivAt_id' _).const_sub 1).log hne).const_mul th).const_add g).fun_add (((hasDerivAt_id' _).fun_pow 2).const_mul z)
  rw [hder.deriv]
  ring

end DrivingForceForDisilicideFormationOn
